import Mathlib

/-!
# Dipole-induced-dipole pairs and the Kirkwood–Yvon refractivity coefficient of hard spheres

The molar refractivity of a gas expands as A_R + B_R/V_m + ⋯, with V_m the molar volume. The molecules are identical, classically distributed point dipoles without permanent moments, responding linearly with an isotropic polarisability volume a. With Nv the Avogadro constant, A_R = 4π·Nv·a/3.

Two molecules at distance r polarise each other through the tensor ∇∇(1/r), with eigenvalues 2/r³ along their axis and −1/r³ in both transverse directions. With y = a/r³, their orientation-averaged polarisability volume exceeds 2a by the pair increment (2a³/(3r⁶))·[4/(1 − 2y) + 2/(1 + y)]. A repulsive core keeps r³ > 2a.

Integrating the leading term of this increment over separations, with the Boltzmann weight, gives the Kirkwood–Yvon value of B_R. For hard spheres of diameter d, whose molar covolume is b₀ = 2π·Nv·d³/3, this value is 32π²·Nv²·a³/(9d³).
-/

open Real

namespace DipoleInducedDipolePairsAndThe

/-- For r > 0, the derivative of 1/r with respect to r, divided by r, equals −1/r³. This is the transverse eigenvalue of the point-dipole tensor. -/
theorem transverse_eigenvalue_of_dipole_tensor (r : ℝ) (hr : 0 < r) :
    deriv (fun r ↦ 1 / r) r / r = (-1) / r ^ 3 := by
  have hder : HasDerivAt (fun r ↦ 1 / r) _ r :=
    (hasDerivAt_const _ 1).fun_div (hasDerivAt_id' _) (by positivity)
  rw [hder.deriv]
  ring

/-- For y > 0 and non-zero denominators, the axial term 4/(1 − 2y) and the transverse term 2/(1 + y) in the bracket of the pair increment add up to 6/((1 − 2y)(1 + y)). -/
theorem pair_increment_bracket_as_single_fraction (y : ℝ) (hy : 0 < y) (hne : 1 - 2 * y ≠ 0) (hne1 : (1 - 2 * y) * (1 + y) ≠ 0) :
    4 / (1 - 2 * y) + 2 / (1 + y) = 6 / ((1 - 2 * y) * (1 + y)) := by
  field_simp
  ring

/-- The cube of A_R = 4π·Nv·a/3 divided by the covolume b₀ = 2π·Nv·d³/3 equals 32π²·Nv²·a³/(9d³), the Kirkwood–Yvon expression for hard spheres. -/
theorem refractivity_cubed_over_covolume_eq_hard_sphere_coefficient (a d Nv : ℝ) (ha : 0 < a) (hd : 0 < d) (hNv : 0 < Nv) :
    (4 * π * Nv * a / 3) ^ 3 / (2 * π * Nv * d ^ 3 / 3) = 32 * π ^ 2 * Nv ^ 2 * a ^ 3 / (9 * d ^ 3) := by
  field_simp
  ring

/-- The ratio of the first refractivity coefficient A_R to the hard-sphere covolume b₀ equals 2a/d³. -/
theorem refractivity_over_covolume_eq_twice_polarisability_over_diameter_cubed (a d Nv : ℝ) (ha : 0 < a) (hd : 0 < d) (hNv : 0 < Nv) :
    4 * π * Nv * a / 3 / (2 * π * Nv * d ^ 3 / 3) = 2 * a / d ^ 3 := by
  field_simp
  ring

end DipoleInducedDipolePairsAndThe
